import Mathlib

/-!
# Coherent-potential identities for band splitting in a 50–50 alloy

A random 50–50 alloy with non-interacting electrons has site energies ±u/2 (splitting u) and, without disorder, a semicircular band of half width d. The coherent-potential approximation (CPA) replaces the random levels by a uniform self-energy Σ. With G the averaged local Green function, y = 1/G + Σ is the inverse Green function of a site with Σ removed. The CPA requires G to equal the average of 1/(y ∓ u/2), and the semicircular band gives the energy w = y + (d²/4)G. At a band edge w is stationary in y, which gives the condition (y² − u²/4)² = (d²/4)(y² + u²/4). The symbol q stands for √(d² + 8u²), so u²/4 appears as (q² − d²)/32. All variables in the theorems are positive reals, although y is in general complex.
-/

open Real

namespace CoherentPotentialIdentitiesForBandSplitting

/-- Away from the pole y = u/2, the average of the Green functions 1/(y − u/2) and 1/(y + u/2) of the two species equals y/(y² − u²/4). -/
theorem species_averaged_green_function (u y : ℝ) (hu : 0 < u) (hy : 0 < y) (hne : y - u / 2 ≠ 0) (hne1 : y ^ 2 - u ^ 2 / 4 ≠ 0) :
    (1 / (y - u / 2) + 1 / (y + u / 2)) / 2 = y / (y ^ 2 - u ^ 2 / 4) := by
  grind

/-- For y² ≠ u²/4, the residual y + (d²/4)y/(y² − u²/4) − w of the CPA equation, multiplied by y² − u²/4, equals the cubic y³ − wy² + (d²/4 − u²/4)y + u²w/4. -/
theorem cpa_equation_cleared_to_cubic (d u y w : ℝ) (hd : 0 < d) (hu : 0 < u) (hy : 0 < y) (hw : 0 < w)
    (hne : y ^ 2 - u ^ 2 / 4 ≠ 0) :
    (y + d ^ 2 / 4 * y / (y ^ 2 - u ^ 2 / 4) - w) * (y ^ 2 - u ^ 2 / 4) = y ^ 3 - w * y ^ 2 + (d ^ 2 / 4 - u ^ 2 / 4) * y + u ^ 2 * w / 4 := by
  grind

/-- At the critical splitting u = d, and for y² ≠ d²/4, the CPA expression for the energy reduces to y³/(y² − d²/4). -/
theorem cpa_energy_at_critical_splitting (d y : ℝ) (hd : 0 < d) (hy : 0 < y) (hne : y ^ 2 - d ^ 2 / 4 ≠ 0) :
    y + d ^ 2 / 4 * y / (y ^ 2 - d ^ 2 / 4) = y ^ 3 / (y ^ 2 - d ^ 2 / 4) := by
  grind

/-- The value y² = (q + d)(q + 3d)/32, which belongs to the outer band edges, satisfies the band-edge condition with u²/4 = (q² − d²)/32. -/
theorem outer_root_satisfies_band_edge_condition (d q : ℝ) (hd : 0 < d) (hq : 0 < q) :
    ((q + d) * (q + 3 * d) / 32 - (q ^ 2 - d ^ 2) / 32) ^ 2 = d ^ 2 / 4 * ((q + d) * (q + 3 * d) / 32 + (q ^ 2 - d ^ 2) / 32) := by
  ring

/-- The value y² = (q − d)(q − 3d)/32, which belongs to the inner edges when the band is split, satisfies the band-edge condition with u²/4 = (q² − d²)/32. -/
theorem inner_root_satisfies_band_edge_condition (d q : ℝ) (hd : 0 < d) (hq : 0 < q) :
    ((q - d) * (q - 3 * d) / 32 - (q ^ 2 - d ^ 2) / 32) ^ 2 = d ^ 2 / 4 * ((q - d) * (q - 3 * d) / 32 + (q ^ 2 - d ^ 2) / 32) := by
  ring

/-- At y² = (q + d)(q + 3d)/32, the denominator y² − u²/4 of the averaged Green function equals d(d + q)/8. -/
theorem green_function_denominator_at_outer_root (d q : ℝ) (hd : 0 < d) (hq : 0 < q) :
    (q + d) * (q + 3 * d) / 32 - (q ^ 2 - d ^ 2) / 32 = d * (d + q) / 8 := by
  ring

/-- At y² = (q − d)(q − 3d)/32, the denominator y² − u²/4 of the averaged Green function equals d(d − q)/8. -/
theorem green_function_denominator_at_inner_root (d q : ℝ) (hd : 0 < d) (hq : 0 < q) :
    (q - d) * (q - 3 * d) / 32 - (q ^ 2 - d ^ 2) / 32 = d * (d - q) / 8 := by
  ring

/-- With G the average of the Green functions of the two species, the self-energy Σ = y − 1/G equals (u²/4)/y, provided y ≠ u/2 and G ≠ 0. -/
theorem cpa_self_energy_closed_form (u y : ℝ) (hu : 0 < u) (hy : 0 < y) (hne : (1 / (y - u / 2) + 1 / (y + u / 2)) / 2 ≠ 0)
    (hne1 : y - u / 2 ≠ 0) :
    y - 1 / ((1 / (y - u / 2) + 1 / (y + u / 2)) / 2) = u ^ 2 / 4 / y := by
  grind

end CoherentPotentialIdentitiesForBandSplitting
